import Mathlib

/-!
# The buffered 14-7 pair potential: values, slope and rational forms

Two atoms have the energy εf, with energy scale ε. The buffered 14-7 function f is defined as the product As·Bs, where As = ((1+ds)/(r+ds))⁷, Bs = (1+gs)/us−2 and us = r⁷+gs. Here r is the reduced distance, the separation divided by a length scale R*, and fs is the value of f at r. Derivatives are with respect to r. The buffering constants ds and gs satisfy 0<ds<gs<1 in the model; the theorems use only their positivity. Further, ps = 1/(1+ds) and qs = 1/(1+gs).

For large distances, t = 1/r is the inverse reduced distance and Ts = f/t⁷. For the expansion about r = 1, x = r−1 is the reduced displacement, ws = (1+x)⁷−1, and Hs is the denominator (r+ds)⁷(r⁷+gs) of f divided by its value at r = 1.
-/

open Real

namespace TheBufferedPairPotentialValuesSlope

/-- At positive reduced distance r, the first factor As of the potential has the derivative −7·As/(r + ds). -/
theorem deriv_first_factor (r ds As : ℝ) (hr : 0 < r) (hds : 0 < ds) (eAs : As = ((1 + ds) / (r + ds)) ^ 7) :
    deriv (fun r ↦ ((1 + ds) / (r + ds)) ^ 7) r = (-7) * As / (r + ds) := by
  subst eAs
  have hder : HasDerivAt (fun r ↦ ((1 + ds) / (r + ds)) ^ 7) _ r :=
    ((hasDerivAt_const _ (1 + ds)).fun_div ((hasDerivAt_id' _).add_const ds) (by positivity)).fun_pow 7
  rw [hder.deriv]
  grind

/-- At positive reduced distance r, the second factor Bs of the potential has the derivative −7(1 + gs)r⁶/us². -/
theorem deriv_second_factor (r gs us : ℝ) (hr : 0 < r) (hgs : 0 < gs) (eus : us = r ^ 7 + gs) :
    deriv (fun r ↦ (1 + gs) / (r ^ 7 + gs) - 2) r = (-7) * (1 + gs) * r ^ 6 / us ^ 2 := by
  subst eus
  have hder : HasDerivAt (fun r ↦ (1 + gs) / (r ^ 7 + gs) - 2) _ r :=
    ((hasDerivAt_const _ (1 + gs)).fun_div (((hasDerivAt_id' _).fun_pow 7).add_const gs) (by positivity)).sub_const 2
  rw [hder.deriv]
  ring

/-- At r = 1, that is at the separation R*, the reduced energy f equals −1. -/
theorem potential_at_one_eq_neg_one (ds gs : ℝ) (hds : 0 < ds) (hgs : 0 < gs) :
    ((1 + ds) / (1 + ds)) ^ 7 * ((1 + gs) / (1 ^ 7 + gs) - 2) = -1 := by
  field_simp
  ring

/-- At r = 1, the derivative of the reduced energy f with respect to r is 7(ps − qs). -/
theorem slope_at_one (ds gs ps qs : ℝ) (hds : 0 < ds) (hgs : 0 < gs) (eps : ps = 1 / (1 + ds))
    (eqs : qs = 1 / (1 + gs)) :
    deriv (fun r ↦ ((1 + ds) / (r + ds)) ^ 7 * ((1 + gs) / (r ^ 7 + gs) - 2)) 1 = 7 * (ps - qs) := by
  subst eqs eps
  have hder : HasDerivAt (fun r ↦ ((1 + ds) / (r + ds)) ^ 7 * ((1 + gs) / (r ^ 7 + gs) - 2)) _ 1 :=
    (((hasDerivAt_const _ (1 + ds)).fun_div ((hasDerivAt_id' _).add_const ds) (by positivity)).fun_pow 7).fun_mul (((hasDerivAt_const _ (1 + gs)).fun_div (((hasDerivAt_id' _).fun_pow 7).add_const gs) (by positivity)).sub_const 2)
  rw [hder.deriv]
  field_simp
  ring

/-- At zero distance, the reduced energy f has the finite value ((1 + ds)/ds)⁷(1 − gs)/gs. -/
theorem potential_at_zero_distance (ds gs : ℝ) (hds : 0 < ds) (hgs : 0 < gs) (hne : 0 + ds ≠ 0) (hne1 : 0 ^ 7 + gs ≠ 0) :
    ((1 + ds) / (0 + ds)) ^ 7 * ((1 + gs) / (0 ^ 7 + gs) - 2) = ((1 + ds) / ds) ^ 7 * (1 - gs) / gs := by
  field_simp
  ring

/-- At the reduced distance 1/t with t > 0, the reduced energy f equals t⁷ times the rational function Ts = (1 + ds)⁷((1 − gs)t⁷ − 2)/((1 + ds·t)⁷(1 + gs·t⁷)). -/
theorem potential_in_inverse_distance (t ds gs Ts : ℝ) (ht : 0 < t) (hds : 0 < ds) (hgs : 0 < gs)
    (eTs : Ts = (1 + ds) ^ 7 * ((1 - gs) * t ^ 7 - 2) / ((1 + ds * t) ^ 7 * (1 + gs * t ^ 7))) :
    ((1 + ds) / (1 / t + ds)) ^ 7 * ((1 + gs) / ((1 / t) ^ 7 + gs) - 2) = t ^ 7 * Ts := by
  subst eTs
  field_simp
  ring

/-- For r > 0, the reduced energy is the ratio of the polynomials (1 + ds)⁷(1 − gs − 2r⁷) and (r + ds)⁷(r⁷ + gs). -/
theorem potential_as_ratio_of_polynomials (r ds gs As us Bs fs : ℝ) (hr : 0 < r) (hds : 0 < ds) (hgs : 0 < gs)
    (eAs : As = ((1 + ds) / (r + ds)) ^ 7) (eus : us = r ^ 7 + gs)
    (eBs : Bs = (1 + gs) / us - 2) (efs : fs = As * Bs) :
    fs = (1 + ds) ^ 7 * (1 - gs - 2 * r ^ 7) / ((r + ds) ^ 7 * (r ^ 7 + gs)) := by
  subst efs eBs eus eAs
  field_simp
  ring

/-- At r = 1 + x with x > 0, the normalized denominator Hs times the reduced energy f equals −1 − 2·qs·ws. -/
theorem normalized_denominator_mul_potential (x ds gs ps qs ws Hs : ℝ) (hx : 0 < x) (hds : 0 < ds) (hgs : 0 < gs)
    (eps : ps = 1 / (1 + ds)) (eqs : qs = 1 / (1 + gs)) (ews : ws = (1 + x) ^ 7 - 1)
    (eHs : Hs = (1 + ps * x) ^ 7 * (1 + qs * ws)) :
    Hs * (((1 + ds) / (1 + x + ds)) ^ 7 * ((1 + gs) / ((1 + x) ^ 7 + gs) - 2)) = (-1) - 2 * qs * ws := by
  subst eHs ews eqs eps
  field_simp
  ring

/-- The expression −42qs − 49(ps² − qs²) + 21ps² + 49ps·qs + 21qs, which arises as the coefficient of x² in the series of f about r = 1, simplifies to 49qs² + 49ps·qs − 28ps² − 21qs. -/
theorem simplify_quadratic_coefficient (ds gs ps qs : ℝ) (hds : 0 < ds) (hgs : 0 < gs) (eps : ps = 1 / (1 + ds))
    (eqs : qs = 1 / (1 + gs)) :
    (-42) * qs - 49 * (ps ^ 2 - qs ^ 2) + 21 * ps ^ 2 + 49 * ps * qs + 21 * qs = 49 * qs ^ 2 + 49 * ps * qs - 28 * ps ^ 2 - 21 * qs := by
  subst eqs eps
  ring

end TheBufferedPairPotentialValuesSlope
